import Mathlib

/-!
# Specific drift resistance of a GaN p⁺n diode at a given breakdown voltage

A vertical GaN diode is modelled as an abrupt one-sided p⁺n junction with a uniformly doped, non-punch-through drift layer, in the depletion approximation and without built-in voltage. Here v is the breakdown voltage, Em the peak field at breakdown, ee the permittivity and m the electron mobility. With q the elementary charge and N the donor density, the triangular field gives the depletion width W = 2v/Em and qN = ee·Em²/(2v). For ohmic conduction the specific drift resistance is lowest when the layer thickness equals W, so R = W/(m·qN). Electrons and holes share an ionisation coefficient A·Eᵖ at field magnitude E, with prefactor A and exponent p > 1. The avalanche condition then makes R proportional to v raised to the power (2p + 1)/(p − 1). These relations are the premises; the theorems prove two algebraic steps.
-/

open Real

namespace SpecificDriftResistanceOfAGan

/-- The depletion width 2v/Em divided by the conductivity m·ee·Em²/(2v), which is the specific drift resistance, equals 4v²/(ee·m·Em³). -/
theorem drift_resistance_from_breakdown_voltage_and_peak_field (Em ee m v : ℝ) (hEm : 0 < Em) (hee : 0 < ee) (hm : 0 < m) (hv : 0 < v) :
    2 * v / Em / (m * ee * Em ^ 2 / (2 * v)) = 4 * v ^ 2 / (ee * m * Em ^ 3) := by
  field_simp
  ring

/-- The exponent (2p + 1)/(p − 1) of the breakdown voltage in the specific drift resistance equals 2 + 3/(p − 1). -/
theorem resistance_voltage_exponent_eq_two_plus_correction (p : ℝ) (hp : 0 < p) (hne : p - 1 ≠ 0) :
    (2 * p + 1) / (p - 1) = 2 + 3 / (p - 1) := by
  field_simp
  ring

end SpecificDriftResistanceOfAGan
